import Mathlib

/-!
# Pyroelectric voltage from one thermal and one electrical relaxation

A pyroelectric film between two electrodes absorbs heat and drives a resistor. The film temperature is uniform, the response is linear, and the strain is constant. The film does not conduct, the electrodes store no heat, there is no other capacitance, and the voltage does not act back on the temperature. The thermal time constant is a, the electrical one b, and w is the angular frequency of the heating. After a heat pulse much shorter than a and b, hh is the voltage at time t, scaled so that it starts at 1/(a·b). For periodic heating, RvS is the voltage amplitude across the resistor per amplitude of absorbed power. The film has area As, thickness ds, pyroelectric coefficient ps, heat capacity per volume cs and absolute permittivity es; Gs is the thermal conductance to the heat sink and Rs the resistance.
-/

open Real

namespace PyroelectricVoltageFromOneThermalAnd

/-- The inverse square of the voltage's frequency factor w/√((1 + w²a²)(1 + w²b²)) equals (1/w − w·a·b)² + (a + b)². -/
theorem inverse_square_frequency_factor_eq_sum_of_squares (w a b : ℝ) (hw : 0 < w) (ha : 0 < a) (hb : 0 < b) :
    (1 + w ^ 2 * a ^ 2) * (1 + w ^ 2 * b ^ 2) / w ^ 2 = (1 / w - w * a * b) ^ 2 + (a + b) ^ 2 := by
  field_simp
  ring

/-- For unequal time constants, the scaled voltage after the pulse satisfies the electrical relaxation equation b·hh′ + hh = −exp(−t/a)/a², where the prime is the derivative with respect to t. -/
theorem pulse_voltage_satisfies_relaxation_equation (a b t hh : ℝ) (ha : 0 < a) (hb : 0 < b) (ht : 0 < t) (hne : a - b ≠ 0)
    (ehh : hh = (exp ((-t) / b) / b - exp ((-t) / a) / a) / (a - b)) :
    b * deriv (fun t ↦ (exp ((-t) / b) / b - exp ((-t) / a) / a) / (a - b)) t + hh = (-exp ((-t) / a)) / a ^ 2 := by
  subst ehh
  have hder : HasDerivAt (fun t ↦ (exp ((-t) / b) / b - exp ((-t) / a) / a) / (a - b)) _ t :=
    ((((hasDerivAt_id' _).fun_neg.div_const b).exp.div_const b).fun_sub (((hasDerivAt_id' _).fun_neg.div_const a).exp.div_const a)).div_const (a - b)
  rw [hder.deriv]
  field_simp
  ring

end PyroelectricVoltageFromOneThermalAnd
